import Mathlib

/-!
# Pseudo-Brewster angle of an absorbing medium: algebra of the cubic equation

A p-polarised plane wave falls from vacuum at angle θ to the normal onto a plane, sharp interface with a homogeneous, isotropic, linear, non-magnetic half-space. In an absorbing medium the reflectance has a nonzero minimum at the pseudo-Brewster angle. With u = sin²θ and relative permittivity ε, this angle satisfies the stationarity cubic |ε|²(1 − u)² − 3u² + 2u³(1 + Re ε/|ε|²) = 0.

The symbols are: ar and ai, the real and imaginary parts of ε (ai > 0 for fields varying as exp(−iωt)); A = |ε|²; t = tan²θ, so that u = t/(1 + t); G, the cubic polynomial in t defined in the first theorem; g, the real relative permittivity of a transparent medium; xi = 3/|ε|; cp, the cosine of the phase of ε; ys = cot²θ; w = 3 cot²θ + 1, the shifted variable.
-/

open Real

namespace PseudoBrewsterAngleOfAnAbsorbing

/-- With sin²θ = t/(1 + t), the left-hand side of the stationarity cubic multiplied by (1 + t)³ equals the polynomial G in t = tan²θ. -/
theorem stationarity_cubic_in_tan_sq (ar ai t A G : ℝ) (hai : 0 < ai) (ht : 0 < t) (hne : A ≠ 0) (hne1 : ar ^ 2 + ai ^ 2 ≠ 0)
    (eA : A = ar ^ 2 + ai ^ 2) (eG : G = A + A * t - 3 * t ^ 2 - (1 - 2 * ar / A) * t ^ 3) :
    ((ar ^ 2 + ai ^ 2) * (1 - t / (1 + t)) ^ 2 - 3 * (t / (1 + t)) ^ 2 + 2 * (t / (1 + t)) ^ 3 * (1 + ar / (ar ^ 2 + ai ^ 2))) * (1 + t) ^ 3 = G := by
  subst eG eA
  field_simp
  ring

/-- For a real permittivity g, the cubic polynomial in t = tan²θ is the product of g − t, which vanishes at Brewster's law tan²θ = g, and a quadratic polynomial in t. -/
theorem transparent_cubic_factors_at_brewster_angle (t g : ℝ) (ht : 0 < t) (hg : 0 < g) :
    g ^ 2 + g ^ 2 * t - 3 * t ^ 2 - (1 - 2 / g) * t ^ 3 = (g - t) * (g + (g + 1) * t + (1 - 2 / g) * t ^ 2) := by
  field_simp
  ring

/-- For a permittivity whose phase has a positive cosine, the substitution cot²θ = (w − 1)/3 turns 27 times the cubic polynomial in cot²θ into a cubic polynomial in w without a quadratic term. -/
theorem cot_sq_cubic_to_depressed_cubic (w xi cp ys : ℝ) (hw : 0 < w) (hxi : 0 < xi) (hcp : 0 < cp) (eys : ys = (w - 1) / 3) :
    27 * (ys ^ 3 + ys ^ 2 - ys * xi ^ 2 / 3 - xi ^ 2 / 9 + 2 * cp * xi ^ 3 / 27) = w ^ 3 - 3 * (1 + xi ^ 2) * w + 2 * (1 + xi ^ 3 * cp) := by
  subst eys
  ring

/-- For xi = 3/|ε|, the difference between (1 + xi²)³ and (1 + xi³)² equals xi² times the quadratic 3 − 2xi + 3xi². -/
theorem one_add_xi_sq_cubed_sub_one_add_xi_cubed_sq (xi : ℝ) (hxi : 0 < xi) :
    (1 + xi ^ 2) ^ 3 - (1 + xi ^ 3) ^ 2 = xi ^ 2 * (3 - 2 * xi + 3 * xi ^ 2) := by
  ring

end PseudoBrewsterAngleOfAnAbsorbing
